import Mathlib

/-!
# Derivatives of the drift current in a velocity-saturated p-channel

In the gradual channel of a p-channel transistor, holes drift from source to drain, and their velocity saturates at high field. Voltages, field and current are counted as positive magnitudes. V0 is the potential drop along the channel from the source to the point considered, and fld is the field there, the derivative of this drop with respect to position. Ecr is the constant critical field. The hole charge per area is C_ox·(U0 − m0·V0), where C_ox is the gate-dielectric capacitance per area, U0 the gate overdrive and m0 a constant coefficient. bt is the low-field hole mobility times the channel width times C_ox. The low-field conductance function, a conductance times a length, is bt·(U0 − m0·V0); g0s is its value at V0. The premise is the local current law cur = g0s·fld/(1 + fld/Ecr), where cur is the drift current.
-/

open Real

namespace DerivativesOfTheDriftCurrentIn

/-- The derivative of the drift current with respect to the potential drop at fixed field, multiplied by 1 + fld/Ecr, equals the field times the derivative of the low-field conductance function with respect to the potential drop. -/
theorem current_derivative_wrt_potential_drop (V0 fld Ecr U0 m0 bt : ℝ) (hV0 : 0 < V0) (hfld : 0 < fld) (hEcr : 0 < Ecr) (hU0 : 0 < U0)
    (hm0 : 0 < m0) (hbt : 0 < bt) :
    (1 + fld / Ecr) * deriv (fun V0 ↦ bt * (U0 - m0 * V0) * fld / (1 + fld / Ecr)) V0 = deriv (fun V0 ↦ bt * (U0 - m0 * V0)) V0 * fld := by
  have hder1 : HasDerivAt (fun V0 ↦ bt * (U0 - m0 * V0) * fld / (1 + fld / Ecr)) _ V0 :=
    (((((hasDerivAt_id' _).const_mul m0).const_sub U0).const_mul bt).mul_const fld).div_const (1 + fld / Ecr)
  have hder2 : HasDerivAt (fun V0 ↦ bt * (U0 - m0 * V0)) _ V0 :=
    (((hasDerivAt_id' _).const_mul m0).const_sub U0).const_mul bt
  rw [hder1.deriv, hder2.deriv]
  field_simp

/-- The derivative of the drift current with respect to the field at fixed potential drop, multiplied by 1 + fld/Ecr, equals the low-field conductance function minus the current divided by the critical field. -/
theorem current_derivative_wrt_field (V0 fld Ecr U0 m0 bt g0s cur : ℝ) (hV0 : 0 < V0) (hfld : 0 < fld) (hEcr : 0 < Ecr)
    (hU0 : 0 < U0) (hm0 : 0 < m0) (hbt : 0 < bt) (eg0s : g0s = bt * (U0 - m0 * V0))
    (ecur : cur = g0s * fld / (1 + fld / Ecr)) :
    (1 + fld / Ecr) * deriv (fun fld ↦ bt * (U0 - m0 * V0) * fld / (1 + fld / Ecr)) fld = g0s - cur / Ecr := by
  subst ecur eg0s
  have hder : HasDerivAt (fun fld ↦ bt * (U0 - m0 * V0) * fld / (1 + fld / Ecr)) _ fld :=
    ((hasDerivAt_id' _).const_mul (bt * (U0 - m0 * V0))).fun_div (((hasDerivAt_id' _).div_const Ecr).const_add 1) (by positivity)
  rw [hder.deriv]
  field_simp

end DerivativesOfTheDriftCurrentIn
